import Mathlib

/-!
# Electrostatic pull-in of a spring-mounted plate with the Casimir force

A rigid plate of area S hangs on a linear spring of stiffness k above a fixed electrode, at gap z (g with the spring relaxed). The surfaces are parallel ideal metals in vacuum at zero temperature, without edge fields or contact potential. The spring force k(g − z) opposes the electrostatic attraction ε₀SV²/(2z²) at voltage V and the Casimir attraction C/z⁴, with C = π²ħcS/240.

In the theorems, u = z/g is the scaled gap, ls = ε₀SV²/(2kg³) the electrostatic load, and ms = C/(kg⁵) the Casimir strength. Equilibrium requires ls = Λ(u), where Λ(u) = u²(1 − u) − ms/u². Pull-in occurs at the maximum of Λ. Taken as given are the condition for this maximum, ms = u⁴(3u − 2)/2, and its height to first order in ms, 4/27 − 9·ms/4, where 4/27 is the pull-in load without the Casimir force.
-/

open Real

namespace ElectrostaticPullInOfASpring

/-- For positive u, ms and ls, the net opening force in units of kg, 1 − u − ls/u² − ms/u⁴, equals (Λ(u) − ls)/u². -/
theorem net_force_eq_equilibrium_load_minus_load_over_gap_sq (u ms ls : ℝ) (hu : 0 < u) (hms : 0 < ms) (hls : 0 < ls) :
    1 - u - ls / u ^ 2 - ms / u ^ 4 = (u ^ 2 * (1 - u) - ms / u ^ 2 - ls) / u ^ 2 := by
  field_simp
  ring

/-- For a scaled gap u > 0, substituting the pull-in condition ms = u⁴(3u − 2)/2 into Λ(u) gives the load u²(4 − 5u)/2. -/
theorem pull_in_load_in_terms_of_gap (u : ℝ) (hu : 0 < u) :
    u ^ 2 * (1 - u) - u ^ 4 * (3 * u - 2) / 2 / u ^ 2 = u ^ 2 * (4 - 5 * u) / 2 := by
  field_simp
  ring

/-- The first-order expression for the pull-in load, 4/27 − 9·ms/4, equals the Casimir-free value 4/27 times the factor 1 − 243·ms/16. -/
theorem first_order_pull_in_load_factored (ms : ℝ) (hms : 0 < ms) :
    4 / 27 - 9 * ms / 4 = 4 / 27 * (1 - 243 * ms / 16) := by
  ring

end ElectrostaticPullInOfASpring
